import Mathlib

/-!
# Charge-state occupation of a double acceptor

A double acceptor, such as zinc in silicon, holds m = 0, 1 or 2 captured electrons. In equilibrium at temperature T and Fermi level E_F, the probability of each charge state is proportional to g_m exp[(m E_F − E_m)/kT], where g_m is its degeneracy and E_m its energy.

In the two-state theorem, only the states with m and m+1 electrons count, and u is the natural logarithm of their probability ratio P_(m+1)/P_m. In the three-state theorem, u = E_F/kT, and f0, f1, f2 are the factors g_m exp(−E_m/kT) for m = 0, 1, 2, held fixed in the derivative. There zz is the sum of the three statistical weights and mm the mean number of captured electrons. Both theorems take u > 0.
-/

open Real

namespace ChargeStateOccupationOfADouble

/-- With two charge states, the derivative of the upper state's probability with respect to the logarithm u of the occupation ratio is the product of the two states' probabilities. -/
theorem deriv_upper_state_probability (u : ℝ) (hu : 0 < u) :
    deriv (fun u ↦ exp u / (1 + exp u)) u = exp u / (1 + exp u) * (1 - exp u / (1 + exp u)) := by
  have hder : HasDerivAt (fun u ↦ exp u / (1 + exp u)) _ u :=
    (hasDerivAt_id' _).exp.fun_div ((hasDerivAt_id' _).exp.const_add 1) (by positivity)
  rw [hder.deriv]
  field_simp

/-- With three charge states, the derivative of the mean number of captured electrons with respect to u = E_F/kT equals the variance of that number, the mean square minus the square of the mean. -/
theorem deriv_mean_captured_electrons_eq_variance (u f0 f1 f2 zz mm : ℝ) (hu : 0 < u) (hf0 : 0 < f0) (hf1 : 0 < f1) (hf2 : 0 < f2)
    (ezz : zz = f0 + f1 * exp u + f2 * exp (2 * u))
    (emm : mm = (f1 * exp u + 2 * f2 * exp (2 * u)) / zz) :
    deriv (fun u ↦ (f1 * exp u + 2 * f2 * exp (2 * u)) / (f0 + f1 * exp u + f2 * exp (2 * u))) u = (f1 * exp u + 4 * f2 * exp (2 * u)) / zz - mm ^ 2 := by
  subst emm ezz
  have hder : HasDerivAt (fun u ↦ (f1 * exp u + 2 * f2 * exp (2 * u)) / (f0 + f1 * exp u + f2 * exp (2 * u))) _ u :=
    (((hasDerivAt_id' _).exp.const_mul f1).fun_add (((hasDerivAt_id' _).const_mul 2).exp.const_mul (2 * f2))).fun_div ((((hasDerivAt_id' _).exp.const_mul f1).const_add f0).fun_add (((hasDerivAt_id' _).const_mul 2).exp.const_mul f2)) (by positivity)
  rw [hder.deriv]
  field_simp
  ring

end ChargeStateOccupationOfADouble
